import Mathlib

/-!
# Chevron test: bond energy from the peak load

A bonded silicon–glass chip is modelled as two linear elastic Euler–Bernoulli cantilevers of full width Bs and thickness ds, pulled apart by opposite loads P. Es is the harmonic mean of the silicon and glass moduli. The crack length a, the chevron tip position u0 and the base position u1 are measured from the load line. The bond width grows linearly from zero at u0 to Bs at u1.

The compliance is 8a³/(Es·Bs·ds³), and for u0 < a ≤ u1 the energy release rate is G = 12P²(u1 − u0)a²/(Es·Bs²·ds³·(a − u0)). In quasi-static growth G equals a constant bond energy, so P² is proportional to (a − u0)/a². The bond energy is inferred by evaluating G with the peak load as P. For u1 > 2u0 the load peaks at a = 2u0, and placing the peak at the base is wrong.
-/

open Real

namespace ChevronTestBondEnergyFromThe

/-- With the crack at the chevron base, a = u1, the energy release rate at load P equals 12P²u1²/(Es·Bs²·ds³). -/
theorem energy_release_rate_at_chevron_base (u0 u1 P Es Bs ds : ℝ) (hu0 : 0 < u0) (hu1 : 0 < u1) (hP : 0 < P) (hEs : 0 < Es)
    (hBs : 0 < Bs) (hds : 0 < ds) (hne : Es * Bs ^ 2 * ds ^ 3 * (u1 - u0) ≠ 0) :
    12 * P ^ 2 * (u1 - u0) * u1 ^ 2 / (Es * Bs ^ 2 * ds ^ 3 * (u1 - u0)) = 12 * P ^ 2 * u1 ^ 2 / (Es * Bs ^ 2 * ds ^ 3) := by
  grind

/-- The factor (a³)²(a − u0)/a², proportional to the squared opening during crack growth through the chevron, has derivative a³(5a − 4u0) with respect to the crack length a. -/
theorem deriv_squared_opening_factor (a u0 : ℝ) (ha : 0 < a) (hu0 : 0 < u0) :
    deriv (fun a ↦ (a ^ 3) ^ 2 * (a - u0) / a ^ 2) a = a ^ 3 * (5 * a - 4 * u0) := by
  have hder : HasDerivAt (fun a ↦ (a ^ 3) ^ 2 * (a - u0) / a ^ 2) _ a :=
    ((((hasDerivAt_id' _).fun_pow 3).fun_pow 2).fun_mul ((hasDerivAt_id' _).sub_const u0)).fun_div ((hasDerivAt_id' _).fun_pow 2) (by positivity)
  rw [hder.deriv]
  field_simp
  ring

/-- The factor (a − u0)/a², proportional to the squared load that advances the crack through the chevron, has derivative (2u0 − a)/a³ with respect to the crack length a. -/
theorem deriv_squared_load_factor (a u0 : ℝ) (ha : 0 < a) (hu0 : 0 < u0) :
    deriv (fun a ↦ (a - u0) / a ^ 2) a = (2 * u0 - a) / a ^ 3 := by
  have hder : HasDerivAt (fun a ↦ (a - u0) / a ^ 2) _ a :=
    ((hasDerivAt_id' _).sub_const u0).fun_div ((hasDerivAt_id' _).fun_pow 2) (by positivity)
  rw [hder.deriv]
  field_simp
  ring

/-- At crack length a = 2u0, the chevron formula for the energy release rate at load P equals 48P²u0(u1 − u0)/(Es·Bs²·ds³). -/
theorem energy_release_rate_at_twice_tip_distance (u0 u1 P Es Bs ds : ℝ) (hu0 : 0 < u0) (hu1 : 0 < u1) (hP : 0 < P) (hEs : 0 < Es)
    (hBs : 0 < Bs) (hds : 0 < ds) (hne : Es * Bs ^ 2 * ds ^ 3 * (2 * u0 - u0) ≠ 0) :
    12 * P ^ 2 * (u1 - u0) * (2 * u0) ^ 2 / (Es * Bs ^ 2 * ds ^ 3 * (2 * u0 - u0)) = 48 * P ^ 2 * u0 * (u1 - u0) / (Es * Bs ^ 2 * ds ^ 3) := by
  field_simp
  ring

/-- The bond energy inferred with the peak at a = u1, divided by that inferred with the peak at a = 2u0, equals 1 + (u1 − 2u0)²/(4u0(u1 − u0)). The ratio is written with the common factor P²/(Es·Bs²·ds³) cancelled. -/
theorem ratio_of_bond_energy_estimates (u0 u1 : ℝ) (hu0 : 0 < u0) (hu1 : 0 < u1) (hne : 48 * u0 * (u1 - u0) ≠ 0)
    (hne1 : 4 * u0 * (u1 - u0) ≠ 0) :
    12 * u1 ^ 2 / (48 * u0 * (u1 - u0)) = 1 + (u1 - 2 * u0) ^ 2 / (4 * u0 * (u1 - u0)) := by
  grind

end ChevronTestBondEnergyFromThe
